import Mathlib

/-!
# Electrons left in a photodiode after diffusion and self-repulsion

A photodiode holds n0 electrons when its transfer gate opens. They leave by diffusion and by drift in their own field, between a reflecting wall and a gate edge that removes every arriving electron. The potential of the empty region is flat, and no electrons are generated or returned. The density is modelled as a single cosine mode, with its amplitude fixed by projection onto that mode.

The symbol s = t/τ is the time t since the gate opened, divided by the diffusion time τ = 4L²/(π²D), where L is the length of the storage region and D the diffusion coefficient. The number nc is the packet size at which repulsion and diffusion contribute equally to the decay rate. The number of electrons remaining at s is sol = n0 e⁻ˢ / (1 + (n0/nc)(1 − e⁻ˢ)).
-/

open Real

namespace ElectronsLeftInAPhotodiodeAfter

/-- The formula for the remaining number N of electrons satisfies the rate equation dN/ds = −N(1 + N/nc) at every s > 0. -/
theorem remaining_electrons_satisfy_rate_equation (s n0 nc sol : ℝ) (hs : 0 < s) (hn0 : 0 < n0) (hnc : 0 < nc)
    (hne : 1 + n0 / nc * (1 - exp (-s)) ≠ 0)
    (esol : sol = n0 * exp (-s) / (1 + n0 / nc * (1 - exp (-s)))) :
    deriv (fun s ↦ n0 * exp (-s) / (1 + n0 / nc * (1 - exp (-s)))) s = (-sol) * (1 + sol / nc) := by
  subst esol
  have hder : HasDerivAt (fun s ↦ n0 * exp (-s) / (1 + n0 / nc * (1 - exp (-s)))) _ s :=
    ((hasDerivAt_id' _).fun_neg.exp.const_mul n0).fun_div ((((hasDerivAt_id' _).fun_neg.exp.const_sub 1).const_mul (n0 / nc)).const_add 1) hne
  rw [hder.deriv]
  grind

/-- At s = 0 the formula for the remaining number of electrons gives the initial number n0. -/
theorem remaining_electrons_at_gate_opening (n0 nc : ℝ) (hn0 : 0 < n0) (hnc : 0 < nc) (hne : 1 + n0 / nc * (1 - exp (-0)) ≠ 0) :
    n0 * exp (-0) / (1 + n0 / nc * (1 - exp (-0))) = n0 := by
  norm_num

/-- At fixed s > 0, the relative change of the remaining number of electrons per relative change of the initial number is 1/(1 + (n0/nc)(1 − e⁻ˢ)). -/
theorem relative_sensitivity_to_initial_electrons (s n0 nc sol : ℝ) (hs : 0 < s) (hn0 : 0 < n0) (hnc : 0 < nc)
    (hne : 1 + n0 / nc * (1 - exp (-s)) ≠ 0) (hne1 : sol ≠ 0)
    (esol : sol = n0 * exp (-s) / (1 + n0 / nc * (1 - exp (-s)))) :
    n0 * deriv (fun n0 ↦ n0 * exp (-s) / (1 + n0 / nc * (1 - exp (-s)))) n0 / sol = 1 / (1 + n0 / nc * (1 - exp (-s))) := by
  subst esol
  have hder : HasDerivAt (fun n0 ↦ n0 * exp (-s) / (1 + n0 / nc * (1 - exp (-s)))) _ n0 :=
    ((hasDerivAt_id' _).mul_const (exp (-s))).fun_div ((((hasDerivAt_id' _).div_const nc).mul_const (1 - exp (-s))).const_add 1) hne
  rw [hder.deriv]
  field_simp
  ring

end ElectronsLeftInAPhotodiodeAfter
